import Mathlib

/-!
# Diffusion of trimethylindium through an NH₃/N₂ film

Trimethylindium (TMIn) diffuses through a film of NH₃ and N₂ to a wafer that consumes it completely, so its mole fraction there is zero. The gas is ideal, with uniform temperature and pressure, and the state is steady and one-dimensional. Thermal diffusion and reactions in the film are left out, and NH₃ and N₂ have zero flux.

The coordinate z runs from the outer edge of the film (z = 0) towards the wafer. da and db are the binary diffusivities of TMIn with NH₃ and with N₂. xa and xb are the mole fractions of NH₃ and N₂ in the whole gas at z = 0, while y is the NH₃ fraction of the carrier alone at z = 0, and 1 − y that of N₂. w is the molar TMIn flux towards the wafer divided by the total molar concentration, and q is w times the film thickness.
-/

open Real

namespace DiffusionOfTrimethylindiumThroughAnNh

/-- If the mole fractions of NH₃ and N₂ follow xa·exp(w·z/da) and xb·exp(w·z/db) and TMIn makes up the rest, the gradient of the TMIn mole fraction is −w times a sum over both carriers. Each term of the sum is the local mole fraction of the carrier divided by its binary diffusivity with TMIn. -/
theorem tmin_gradient_from_exponential_carrier_profiles (xa xb da db w z : ℝ) (hxa : 0 < xa) (hxb : 0 < xb) (hda : 0 < da) (hdb : 0 < db)
    (hw : 0 < w) (hz : 0 < z) :
    deriv (fun z ↦ 1 - xa * exp (w * z / da) - xb * exp (w * z / db)) z = (-w) * (xa * exp (w * z / da) / da + xb * exp (w * z / db) / db) := by
  have hder : HasDerivAt (fun z ↦ 1 - xa * exp (w * z / da) - xb * exp (w * z / db)) _ z :=
    (((((hasDerivAt_id' _).const_mul w).div_const da).exp.const_mul xa).const_sub 1).fun_sub ((((hasDerivAt_id' _).const_mul w).div_const db).exp.const_mul xb)
  rw [hder.deriv]
  ring

/-- The condition of zero TMIn at the wafer gives the TMIn mole fraction at the outer edge as a function of q. Its derivative with respect to q at q = 0 is y/da + (1 − y)/db. -/
theorem deriv_outer_tmin_fraction_at_zero_flux (da db y : ℝ) (hda : 0 < da) (hdb : 0 < db) (hy : 0 < y)
    (hne : y * exp (0 / da) + (1 - y) * exp (0 / db) ≠ 0) :
    deriv (fun q ↦ 1 - 1 / (y * exp (q / da) + (1 - y) * exp (q / db))) 0 = y / da + (1 - y) / db := by
  have hder : HasDerivAt (fun q ↦ 1 - 1 / (y * exp (q / da) + (1 - y) * exp (q / db))) _ 0 :=
    ((hasDerivAt_const _ 1).fun_div ((((hasDerivAt_id' _).div_const da).exp.const_mul y).fun_add (((hasDerivAt_id' _).div_const db).exp.const_mul (1 - y))) (by positivity)).const_sub 1
  rw [hder.deriv]
  simp
  ring

/-- The linear average of the two binary diffusivities, weighted by the carrier fractions, minus the effective diffusivity 1/(y/da + (1 − y)/db) equals y(1 − y)(da − db)² divided by (1 − y)·da + y·db. -/
theorem linear_average_sub_effective_diffusivity (da db y : ℝ) (hda : 0 < da) (hdb : 0 < db) (hy : 0 < y)
    (hne : y / da + (1 - y) / db ≠ 0) (hne1 : (1 - y) * da + y * db ≠ 0) :
    y * da + (1 - y) * db - 1 / (y / da + (1 - y) / db) = y * (1 - y) * (da - db) ^ 2 / ((1 - y) * da + y * db) := by
  grind

end DiffusionOfTrimethylindiumThroughAnNh
